import Mathlib

/-!
# The chirped sech pulse: detuning and the Demkov–Kunike formula

A two-level atom, initially in its ground state, is driven by a classical pulse with Rabi frequency Ω₀ sech(t/T) and detuning (atom minus field) D₀ + B tanh(t/T). The rotating-wave approximation is made and decay is neglected. The scaled variables are x = t/T, al = Ω₀T, be = BT and de = D₀T; the theorems take them positive. The atom's phase relative to the field is de·x + be·ln cosh x. The symbol ss is the real square root √(al² − be²), which Lean sets to 0 for al < be. Pdk is the Demkov–Kunike expression, taken as given; for al ≥ be it is the final excited population. The trace relation below comes from equating two expressions for half the trace of the propagator round the pole x = iπ/2 in complex time.
-/

open Real

namespace TheChirpedSechPulseDetuningAnd

/-- For positive x, be and de, the derivative of the relative phase de·x + be·ln cosh x with respect to the scaled time x is the scaled detuning de + be·tanh x. -/
theorem relative_phase_derivative_eq_scaled_detuning (x be de : ℝ) (hx : 0 < x) (hbe : 0 < be) (hde : 0 < de) :
    deriv (fun x ↦ de * x + be * log (cosh x)) x = de + be * tanh x := by
  have hder : HasDerivAt (fun x ↦ de * x + be * log (cosh x)) _ x :=
    ((hasDerivAt_id' _).const_mul de).fun_add (((hasDerivAt_id' _).cosh.log (by positivity)).const_mul be)
  rw [hder.deriv]
  rw [Real.tanh_eq_sinh_div_cosh]
  field_simp

/-- For positive al, be and de, the expression Pdk = (cosh(π·be) − cos(π·ss)) / (cosh(π·de) + cosh(π·be)) satisfies the trace relation (1 − Pdk)·cosh(π·be) − Pdk·cosh(π·de) = cos(π·ss). -/
theorem demkov_kunike_expression_satisfies_trace_relation (al be de ss Pdk : ℝ) (hal : 0 < al) (hbe : 0 < be) (hde : 0 < de)
    (ess : ss = √(al ^ 2 - be ^ 2))
    (ePdk : Pdk = (cosh (π * be) - cos (π * ss)) / (cosh (π * de) + cosh (π * be))) :
    (1 - Pdk) * cosh (π * be) - Pdk * cosh (π * de) = cos (π * ss) := by
  subst ePdk ess
  field_simp
  ring

end TheChirpedSechPulseDetuningAnd
